import Mathlib

/-!
# Variances of sampling estimators for the second-order correction in selected CI

In selected configuration interaction, the Epstein–Nesbet second-order energy is a sum of contributions, one per generator determinant. It is estimated by drawing a generator at random and recording its contribution divided by its probability.

For three generators, e1, e2, e3 are the contributions and es is their sum. The positive sampling weights q1, q2, q3, with sum qs, give the probabilities q1/qs, q2/qs, q3/qs. If the variational energy lies below every outer determinant's diagonal energy, no contribution is positive. The magnitudes (negated contributions) w1, w2, w3, w4 are taken to be strictly positive, and ws = w1 + w2 + w3.

The comb estimator uses two blocks, (w1, w2) and (w3, w4). It draws one of the two positions uniformly and records twice the sum of both blocks' entries there. The constants a1 and b1 are added to every magnitude in the first and second block, respectively.
-/

open Real

namespace VariancesOfSamplingEstimatorsForThe

/-- For three generators drawn with probabilities pᵢ = qᵢ/qs, the variance of the estimate eᵢ/pᵢ about the total es equals Σ eᵢ²/pᵢ − es². -/
theorem single_draw_variance_eq_second_moment_sub_mean_sq (q1 q2 q3 e1 e2 e3 es qs : ℝ) (hq1 : 0 < q1) (hq2 : 0 < q2) (hq3 : 0 < q3)
    (ees : es = e1 + e2 + e3) (eqs : qs = q1 + q2 + q3) :
    q1 / qs * (e1 * qs / q1 - es) ^ 2 + q2 / qs * (e2 * qs / q2 - es) ^ 2 + q3 / qs * (e3 * qs / q3 - es) ^ 2 = e1 ^ 2 * qs / q1 + e2 ^ 2 * qs / q2 + e3 ^ 2 * qs / q3 - es ^ 2 := by
  subst eqs ees
  field_simp
  ring

/-- If three generators are drawn with probabilities pᵢ = wᵢ/ws, proportional to the magnitudes of their contributions, the second moment Σ wᵢ²/pᵢ of one draw equals ws², the square of its mean. -/
theorem proportional_sampling_second_moment_eq_total_sq (w1 w2 w3 ws : ℝ) (hw1 : 0 < w1) (hw2 : 0 < w2) (hw3 : 0 < w3) (ews : ws = w1 + w2 + w3) :
    w1 ^ 2 / (w1 / ws) + w2 ^ 2 / (w2 / ws) + w3 ^ 2 / (w3 / ws) = ws ^ 2 := by
  subst ews
  field_simp

/-- For a uniform draw among three generators, the variance 3 Σ wᵢ² − ws² equals the sum of (wᵢ − wⱼ)² over the three pairs. -/
theorem uniform_draw_variance_eq_sum_of_squared_pair_differences (w1 w2 w3 ws : ℝ) (hw1 : 0 < w1) (hw2 : 0 < w2) (hw3 : 0 < w3) (ews : ws = w1 + w2 + w3) :
    3 * (w1 ^ 2 + w2 ^ 2 + w3 ^ 2) - ws ^ 2 = (w1 - w2) ^ 2 + (w1 - w3) ^ 2 + (w2 - w3) ^ 2 := by
  subst ews
  ring

/-- For two blocks of two generators, with the magnitudes shifted by a1 in the first block and by b1 in the second, the variance of the comb estimator is (w1 − w2 + w3 − w4)², whatever the shifts. -/
theorem comb_variance_independent_of_block_shifts (w1 w2 w3 w4 a1 b1 : ℝ) (hw1 : 0 < w1) (hw2 : 0 < w2) (hw3 : 0 < w3) (hw4 : 0 < w4) :
    ((2 * (w1 + a1 + w3 + b1)) ^ 2 + (2 * (w2 + a1 + w4 + b1)) ^ 2) / 2 - (w1 + w2 + w3 + w4 + 2 * a1 + 2 * b1) ^ 2 = (w1 - w2 + w3 - w4) ^ 2 := by
  ring

end VariancesOfSamplingEstimatorsForThe
